import Mathlib

/-!
# Geometry of round and lens-shaped voids in a metal bond

A long, straight void lies on the flat boundary between two bonded pads of the same metal, with the same cross-section all along its length. Atoms move along its surface alone, and at rest each of its two walls is a circular arc. For comparison, a void with a full circle as its cross-section has the radius rad, the circumference 2π·rad and the cross-sectional area π·rad².

For a void with tips on the boundary, u is the angle in radians, measured inside the void, between the boundary plane and a wall at a tip. The expression u·cos u − sin u is a common factor in the changes of the wall's length and of the void's half-width when u changes while the area between wall and boundary plane stays fixed.
-/

open Real

namespace GeometryOfRoundAndLensShaped

/-- For a circular void, the derivative of the circumference with respect to the radius, divided by the derivative of the cross-sectional area with respect to the radius, equals the curvature 1/rad. -/
theorem circumference_change_per_area_change_eq_curvature (rad : ℝ) (hrad : 0 < rad) (hne : deriv (fun rad ↦ π * rad ^ 2) rad ≠ 0) :
    deriv (fun rad ↦ 2 * π * rad) rad / deriv (fun rad ↦ π * rad ^ 2) rad = 1 / rad := by
  have hder1 : HasDerivAt (fun rad ↦ 2 * π * rad) _ rad :=
    (hasDerivAt_id' _).const_mul (2 * π)
  have hder2 : HasDerivAt (fun rad ↦ π * rad ^ 2) _ rad :=
    ((hasDerivAt_id' _).fun_pow 2).const_mul π
  rw [hder1.deriv, hder2.deriv]
  field_simp
  ring

/-- The derivative of the common factor u·cos u − sin u with respect to the tip angle u is −u·sin u. -/
theorem deriv_common_factor_wrt_tip_angle (u : ℝ) (hu : 0 < u) :
    deriv (fun u ↦ u * cos u - sin u) u = (-u) * sin u := by
  have hder : HasDerivAt (fun u ↦ u * cos u - sin u) _ u :=
    ((hasDerivAt_id' _).fun_mul (hasDerivAt_id' _).cos).fun_sub (hasDerivAt_id' _).sin
  rw [hder.deriv]
  ring

end GeometryOfRoundAndLensShaped
